import Mathlib

/-!
# Boundary offset of the Airy ladder for a hole in the t–J_z model

A hole hopping with amplitude t through a Néel background leaves a string of l displaced spins. The lattice is treated as a tree. In the theorems, zs is the coordination number z (physically z>2) and Js is the Ising exchange J_z.

A string of length l≥1 costs σl+v, with σ=(z−2)J_z/2 and v=J_z/2. Put τ=√(z−1)·t, κ=z/(z−1) and l₀=z/(z−2). At energy E, the length amplitudes φ_l, with φ₀ rescaled by √κ, obey the boundary condition Eφ₀=−κτφ₁. At E=−2τ this gives φ₁/φ₀=2/κ.

For large λ=(τ/σ)^(1/3), the levels form the ladder E_n≈−2τ+a_nσλ+v−σl₀, where Ai(−a_n)=0. The poles of the hole's Green's function lie at y≈−a_n+κ/[(2−κ)λ], where y=(v−2τ−E)/(σλ). The theorems verify algebraic steps behind these results.
-/

open Real

namespace BoundaryOffsetOfTheAiryLadder

/-- For z > 1, the ratio q = √(z−1) satisfies q + 1/q = κq. This is the boundary condition for amplitudes φ_l = q^l with energy E = −τ(q + 1/q) at J_z = 0. -/
theorem geometric_ratio_satisfies_boundary_condition (zs : ℝ) (hzs : 0 < zs) (hne : √(zs - 1) ≠ 0) (hne1 : zs - 1 ≠ 0) :
    √(zs - 1) + 1 / √(zs - 1) = zs / (zs - 1) * √(zs - 1) := by
  grind

/-- The offset l₀ = z/(z−2) satisfies (1 + l₀)/l₀ = 2/κ, so the linear profile φ_l ∝ l + l₀ has the ratio φ₁/φ₀ that the boundary condition requires at E = −2τ. -/
theorem linear_profile_with_offset_matches_boundary_ratio (zs : ℝ) (hzs : 0 < zs) (hne : zs / (zs - 2) ≠ 0) (hne1 : zs - 2 ≠ 0)
    (hne2 : zs / (zs - 1) ≠ 0) (hne3 : zs - 1 ≠ 0) :
    (1 + zs / (zs - 2)) / (zs / (zs - 2)) = 2 / (zs / (zs - 1)) := by
  field_simp
  ring

/-- The constant term v − σl₀ in the ladder energies equals −(z−1)J_z/2. -/
theorem constant_energy_shift_of_ladder (zs Js : ℝ) (hzs : 0 < zs) (hJs : 0 < Js) (hne : zs - 2 ≠ 0) :
    Js / 2 - (zs - 2) * Js / 2 * zs / (zs - 2) = (-(zs - 1)) * Js / 2 := by
  field_simp
  ring

/-- The coefficient κ/(2−κ) of 1/λ in the shift of the poles from the Airy zeros equals the offset l₀ = z/(z−2). -/
theorem pole_shift_coefficient_equals_offset (zs : ℝ) (hzs : 0 < zs) (hne : 2 - zs / (zs - 1) ≠ 0) (hne1 : zs - 1 ≠ 0)
    (hne2 : zs - 2 ≠ 0) :
    zs / (zs - 1) / (2 - zs / (zs - 1)) = zs / (zs - 2) := by
  grind

end BoundaryOffsetOfTheAiryLadder
